import Mathlib

/-!
# Passivation of a copper anode by a dissolving CuCl film

A copper anode in a chloride bath grows an insulating CuCl film of fixed thickness that spreads sideways, leaving an open surface fraction f. A constant voltage v lies across the bath resistance r0 and the pore resistance rp/f in series, where rp is the pore resistance at f = 1. The current is therefore I = v/(r0 + rp/f). All current forms film, and each unit of charge covers an area fraction a. The bath removes film chemically at the equivalent current D = I_d(1 − f), where I_d is its value for a fully covered anode. Hence df/dt = −a(I − D), and the passivation time is 1/a times the integral of 1/(I − D) from f to 1. In the theorems, p stands for I, q stands for D, and log is the natural logarithm.
-/

open Real

namespace PassivationOfACopperAnodeBy

/-- For a positive formation current p and a positive equivalent dissolution current q with p ≠ q, the integrand 1/(p − q) of the passivation time equals the loss-free term 1/p plus the first correction q/p² plus the remainder q²/(p²(p − q)). -/
theorem reciprocal_net_formation_current_split (p q : ℝ) (hp : 0 < p) (hq : 0 < q) (hne : p - q ≠ 0) (hne1 : p ^ 2 * (p - q) ≠ 0) :
    1 / (p - q) = 1 / p + q / p ^ 2 + q ^ 2 / (p ^ 2 * (p - q)) := by
  field_simp
  ring

/-- For positive f, r0, rp and v, the derivative of the logarithm of the current v/(r0 + rp/f) with respect to the open fraction f is rp/(f(r0·f + rp)). -/
theorem log_derivative_of_current_wrt_open_fraction (f r0 rp v : ℝ) (hf : 0 < f) (hr0 : 0 < r0) (hrp : 0 < rp) (hv : 0 < v) :
    deriv (fun f ↦ log (v / (r0 + rp / f))) f = rp / (f * (r0 * f + rp)) := by
  have hder : HasDerivAt (fun f ↦ log (v / (r0 + rp / f))) _ f :=
    ((hasDerivAt_const _ v).fun_div (((hasDerivAt_const _ rp).fun_div (hasDerivAt_id' _) (by positivity)).const_add r0) (by positivity)).log (by positivity)
  rw [hder.deriv]
  field_simp
  ring

end PassivationOfACopperAnodeBy
